import Mathlib

/-!
# Debye density of states and a faulty weighting of phonon transmission

Phonons meet the interface between two isotropic Debye solids, at a frequency below both cutoffs. In a branch with sound speed v, the angular frequency w is v times the wavenumber, and (w / v)³ / (6π²) is the number of states per volume with angular frequency below w.

For the comparison of the two sides, each solid has a single sound speed, v1 on side 1 and v2 on side 2, and both are at the same temperature. The phonon flux arriving from a side is proportional to the inverse square of its speed. The transmission into a side is taken to be proportional to that side's density of states, and so to the inverse cube of its speed. This weighting is a mistake: it violates detailed balance when the speeds differ.
-/

open Real

namespace DebyeDensityOfStatesAndA

/-- The derivative of the number of states per volume in one Debye branch with respect to the angular frequency w is w² / (2π²v³), the density of states of the branch. -/
theorem deriv_debye_state_count_eq_density_of_states (w v : ℝ) (hw : 0 < w) (hv : 0 < v) :
    deriv (fun w ↦ (w / v) ^ 3 / (6 * π ^ 2)) w = w ^ 2 / (2 * π ^ 2 * v ^ 3) := by
  have hder : HasDerivAt (fun w ↦ (w / v) ^ 3 / (6 * π ^ 2)) _ w :=
    (((hasDerivAt_id' _).div_const v).fun_pow 3).div_const (6 * π ^ 2)
  rw [hder.deriv]
  ring

/-- With transmission weighted by the density of states, the ratio of the phonon flow from side 2 to side 1 to the opposite flow is v2 / v1. -/
theorem density_weighted_flow_ratio_eq_speed_ratio (v1 v2 : ℝ) (hv1 : 0 < v1) (hv2 : 0 < v2) :
    1 / v1 ^ 3 * (1 / v2 ^ 2) / (1 / v2 ^ 3 * (1 / v1 ^ 2)) = v2 / v1 := by
  field_simp

end DebyeDensityOfStatesAndA
